import Mathlib

/-!
# Latching of a superconducting nanowire detector with thermal lag

A constant bias current Ibs feeds a load resistance RLs in parallel with a superconducting nanowire of inductance Ls, current I and hotspot resistance Rn. The growth rate of Rn is assumed to follow a1s·(I−Iq) with a first-order thermal lag of time taus. Iq and Rsq are the steady wire current and hotspot resistance; Rtq and Rts both denote the total resistance RLs+Rsq. Displacements from the steady state are xs = (I−Iq)/Iq and ys = (Rn−Rsq)/Rtq.

The electrical, thermal and feedback rates are p = Rts/Ls, q = 1/taus and g = a1s·Iq/Rts. Linearised modes exp(s·t) correspond to roots of the characteristic polynomial Pol = s(s+p)(s+q)+pqg. Written in z = s+(p+q)/3, it has constant term DS. Further, mS = √(p²−pq+q²)/3 and kapS = DS/(2·mS³). For kapS > 1, substituting z = −2·mS·cosh θ gives cosh 3θ = kapS; the oscillating modes are undamped at cosh θ = (p+q)/(3·mS).
-/

open Real

namespace LatchingOfASuperconductingNanowireDetector

/-- With the hotspot resistance Rsq = RLs·(Ibs/Iq − 1) and the wire current Iq, the voltage across the load equals the voltage across the hotspot. -/
theorem steady_hotspot_voltage_equals_load_voltage (RLs Ibs Iq Rsq : ℝ) (hRLs : 0 < RLs) (hIbs : 0 < Ibs) (hIq : 0 < Iq)
    (eRsq : Rsq = RLs * (Ibs / Iq - 1)) :
    RLs * (Ibs - Iq) = Rsq * Iq := by
  subst eRsq
  field_simp

/-- The rate of change of the wire current given by the circuit equation, divided by Iq, equals −(Rtq/Ls)·(xs + ys + xs·ys) in terms of the displacements from the steady state. -/
theorem circuit_equation_in_displacement_variables (Ls RLs Ibs Iq xs ys Rsq Rtq : ℝ) (hLs : 0 < Ls) (hRLs : 0 < RLs) (hIbs : 0 < Ibs)
    (hIq : 0 < Iq) (eRsq : Rsq = RLs * (Ibs / Iq - 1)) (eRtq : Rtq = RLs * Ibs / Iq) :
    (RLs * (Ibs - Iq * (1 + xs)) - (Rsq + Rtq * ys) * (Iq * (1 + xs))) / Ls / Iq = (-(Rtq / Ls)) * (xs + ys + xs * ys) := by
  subst eRtq eRsq
  field_simp
  ring

/-- For positive s, the characteristic polynomial equals z³ − 3·mS²·z + 2·mS³·kapS with z = s + (p+q)/3. -/
theorem shifted_characteristic_polynomial_has_no_quadratic_term (s p q g Pol DS mS kapS : ℝ) (hs : 0 < s) (hp : 0 < p) (hq : 0 < q) (hg : 0 < g)
    (hne : 2 * mS ^ 3 ≠ 0) (ePol : Pol = s * (s + p) * (s + q) + p * q * g)
    (eDS : DS = 2 * (p + q) ^ 3 / 27 - (p + q) * p * q / 3 + p * q * g)
    (emS : mS = √(p ^ 2 - p * q + q ^ 2) / 3) (ekapS : kapS = DS / (2 * mS ^ 3)) :
    Pol = (s + (p + q) / 3) ^ 3 - 3 * mS ^ 2 * (s + (p + q) / 3) + 2 * mS ^ 3 * kapS := by
  subst ekapS emS eDS ePol
  grind

/-- At c = (p+q)/(3·mS), the threshold value of cosh θ, the expression 2·mS³·(4c³ − 3c) equals 2(p+q)³/27 + 2(p+q)pq/3. -/
theorem triple_angle_expression_at_threshold (p q mS : ℝ) (hp : 0 < p) (hq : 0 < q) (hne : 3 * mS ≠ 0)
    (emS : mS = √(p ^ 2 - p * q + q ^ 2) / 3) :
    2 * mS ^ 3 * (4 * ((p + q) / (3 * mS)) ^ 3 - 3 * (p + q) / (3 * mS)) = 2 * (p + q) ^ 3 / 27 + 2 * (p + q) * p * q / 3 := by
  subst emS
  grind

/-- At the feedback rate g = p + q, the characteristic polynomial equals (s + p + q)(s² + pq) for positive s. -/
theorem characteristic_polynomial_factorises_at_threshold (s p q : ℝ) (hs : 0 < s) (hp : 0 < p) (hq : 0 < q) :
    s * (s + p) * (s + q) + p * q * (p + q) = (s + p + q) * (s ^ 2 + p * q) := by
  ring

/-- For positive s, the characteristic polynomial multiplied by Ls·taus equals the cubic Ls·taus·s³ + (Ls + Rts·taus)·s² + Rts·s + a1s·Iq. -/
theorem characteristic_polynomial_in_circuit_quantities (s Ls Iq a1s taus Rts : ℝ) (hs : 0 < s) (hLs : 0 < Ls) (hIq : 0 < Iq) (ha1s : 0 < a1s)
    (htaus : 0 < taus) (hRts : 0 < Rts) :
    Ls * taus * (s * (s + Rts / Ls) * (s + 1 / taus) + Rts / Ls * (1 / taus) * (a1s * Iq / Rts)) = Ls * taus * s ^ 3 + (Ls + Rts * taus) * s ^ 2 + Rts * s + a1s * Iq := by
  field_simp
  ring

/-- The latching margin, defined as Rts·(Ls + Rts·taus)/(Ls·taus·a1s·Iq), equals the sum of the electrical and thermal rates divided by the feedback rate, (p + q)/g. -/
theorem latching_margin_equals_ratio_of_rates (Ls Iq a1s taus Rts : ℝ) (hLs : 0 < Ls) (hIq : 0 < Iq) (ha1s : 0 < a1s)
    (htaus : 0 < taus) (hRts : 0 < Rts) :
    Rts * (Ls + Rts * taus) / (Ls * taus * a1s * Iq) = (Rts / Ls + 1 / taus) / (a1s * Iq / Rts) := by
  field_simp
  ring

end LatchingOfASuperconductingNanowireDetector
